import Mathlib

/-!
# Electron exit time and frequency response of a uni-travelling-carrier absorber

In a uni-travelling-carrier photodiode, electrons generated uniformly at rate G per volume diffuse, without drift or recombination, across an absorber of thickness Ls with diffusivity Ds. The back face x = 0 blocks them; the flux at the exit x = Ls is the exit velocity vs times the density. The steady density is G[Ls/vs + (Ls² − x²)/(2Ds)], an exit term plus a diffusion term. Their contributions lie on average Ls/2 and 3Ls/8, respectively, behind the flux causing them. The mean exit time is τ₀ = Ls²/(3Ds) + Ls/vs, with diffusion share a = Ls²/(3Ds·τ₀).

For modulation at angular frequency ω, z² = iωLs²/Ds and rr = Ds/(vs·Ls), so rr·z² = iωLs/vs. In the theorem containing z, x means position divided by Ls, sinh(zx)/sinh z is the flux normalized to its exit value, and z is taken real and positive.
-/

open Real

namespace ElectronExitTimeAndFrequencyResponse

/-- For the steady density per unit generation rate, Ls/vs + (Ls² − x²)/(2Ds), the diffusion flux, −Ds times the density gradient, equals x. -/
theorem steady_diffusion_flux_eq_position (x Ls Ds vs : ℝ) (hx : 0 < x) (hLs : 0 < Ls) (hDs : 0 < Ds) (hvs : 0 < vs) :
    (-Ds) * deriv (fun x ↦ Ls / vs + (Ls ^ 2 - x ^ 2) / (2 * Ds)) x = x := by
  have hder : HasDerivAt (fun x ↦ Ls / vs + (Ls ^ 2 - x ^ 2) / (2 * Ds)) _ x :=
    ((((hasDerivAt_id' _).fun_pow 2).const_sub (Ls ^ 2)).div_const (2 * Ds)).const_add (Ls / vs)
  rw [hder.deriv]
  field_simp
  ring

/-- The logarithmic sensitivity of the mean exit time to the diffusivity, Ds·∂(ln τ₀)/∂Ds, is minus the diffusion share of τ₀. -/
theorem exit_time_log_sensitivity_to_diffusivity (Ls Ds vs : ℝ) (hLs : 0 < Ls) (hDs : 0 < Ds) (hvs : 0 < vs) :
    Ds * deriv (fun Ds ↦ log (Ls ^ 2 / (3 * Ds) + Ls / vs)) Ds = (-(Ls ^ 2 / (3 * Ds))) / (Ls ^ 2 / (3 * Ds) + Ls / vs) := by
  have hder : HasDerivAt (fun Ds ↦ log (Ls ^ 2 / (3 * Ds) + Ls / vs)) _ Ds :=
    (((hasDerivAt_const _ (Ls ^ 2)).fun_div ((hasDerivAt_id' _).const_mul 3) (by positivity)).add_const (Ls / vs)).log (by positivity)
  rw [hder.deriv]
  field_simp
  ring

/-- The logarithmic sensitivity of the mean exit time to the exit velocity, vs·∂(ln τ₀)/∂vs, is −(1 − a), where a is the diffusion share of τ₀. -/
theorem exit_time_log_sensitivity_to_exit_velocity (Ls Ds vs : ℝ) (hLs : 0 < Ls) (hDs : 0 < Ds) (hvs : 0 < vs) :
    vs * deriv (fun vs ↦ log (Ls ^ 2 / (3 * Ds) + Ls / vs)) vs = -(1 - Ls ^ 2 / (3 * Ds) / (Ls ^ 2 / (3 * Ds) + Ls / vs)) := by
  have hder : HasDerivAt (fun vs ↦ log (Ls ^ 2 / (3 * Ds) + Ls / vs)) _ vs :=
    (((hasDerivAt_const _ Ls).fun_div (hasDerivAt_id' _) (by positivity)).const_add (Ls ^ 2 / (3 * Ds))).log (by positivity)
  rw [hder.deriv]
  field_simp
  ring

/-- For real z > 0, the slope of the flux profile sinh(zx)/sinh z at the exit x = 1, plus the exit term rr·z², equals z coth z + rr·z², the expression for the inverse frequency response. -/
theorem flux_profile_exit_slope_plus_exit_term (z rr : ℝ) (hz : 0 < z) (hrr : 0 < rr) :
    deriv (fun x ↦ sinh (z * x) / sinh z) 1 + rr * z ^ 2 = z / tanh z + rr * z ^ 2 := by
  have hder : HasDerivAt (fun x ↦ sinh (z * x) / sinh z) _ 1 :=
    ((hasDerivAt_id' _).const_mul z).sinh.div_const (sinh z)
  rw [hder.deriv]
  rw [Real.tanh_eq_sinh_div_cosh]
  field_simp

/-- Weighting the mean distances 3/8 (diffusion term) and 1/2 (exit term), in units of the thickness, by the shares a and 1 − a gives 1/2 − a/8. -/
theorem share_weighted_mean_distance (a : ℝ) (ha : 0 < a) :
    a * 3 / 8 + (1 - a) / 2 = 1 / 2 - a / 8 := by
  ring

end ElectronExitTimeAndFrequencyResponse
